import Mathlib

/-!
# The kinetic isotope exponent for H, D and T transfer: a weighted mean and error propagation

A methyl radical abstracts H, D or T, with masses taken as m = 1, 2, 3 and rate constants kₘ. Put Lₘ = −ln(kₘ·1 s). The isotope exponent is S = ln(k₁/k₃)/ln(k₁/k₂) = (L₃ − L₁)/(L₂ − L₁).

In the first theorem, a zero-point term and a small Wigner tunnelling term, taken to first order, give ln(k₁/kₘ) = z(1 − 1/√m) + wg(1 − 1/m). Here z > 0 is the zero-point coefficient, and wg = (ħω/kT)²/24, with ω the barrier frequency for H and kT the thermal energy. Szpe = (1 − 1/√3)/(1 − 1/√2) is the exponent for the zero-point term alone; the Wigner term alone gives 4/3.

In the second theorem, a1, a2, a3 are L₁, L₂, L₃, assumed positive, and ra is S. For independent errors of equal size σ, the first-order variance of S is σ² times the sum of its squared partial derivatives.
-/

open Real

namespace TheKineticIsotopeExponentForH

/-- With both a zero-point term and a first-order Wigner term, the isotope exponent is the weighted mean of the zero-point value Szpe and the Wigner value 4/3, with weights z(1 − 1/√2) and wg/2 respectively. -/
theorem isotope_exponent_is_weighted_mean_of_zero_point_and_wigner_values (z wg Szpe : ℝ) (hz : 0 < z) (hwg : 0 < wg) (hne : 1 - 1 / √2 ≠ 0)
    (hne1 : z * (1 - 1 / √2) + wg / 2 ≠ 0) (eSzpe : Szpe = (1 - 1 / √3) / (1 - 1 / √2)) :
    (z * (1 - 1 / √3) + wg * 2 / 3) / (z * (1 - 1 / √2) + wg / 2) = (z * (1 - 1 / √2) * Szpe + wg / 2 * 4 / 3) / (z * (1 - 1 / √2) + wg / 2) := by
  subst eSzpe
  grind

/-- For L₂ ≠ L₁, the squares of the partial derivatives of S = (L₃ − L₁)/(L₂ − L₁) with respect to L₁, L₂ and L₃ sum to (2S² − 2S + 2)/(L₂ − L₁)². -/
theorem sum_of_squared_partial_derivatives_of_isotope_exponent (a1 a2 a3 ra : ℝ) (ha1 : 0 < a1) (ha2 : 0 < a2) (ha3 : 0 < a3) (hne : a2 - a1 ≠ 0)
    (hne1 : (a2 - a1) ^ 2 ≠ 0) (era : ra = (a3 - a1) / (a2 - a1)) :
    (deriv (fun a1 ↦ (a3 - a1) / (a2 - a1)) a1) ^ 2 + (deriv (fun a2 ↦ (a3 - a1) / (a2 - a1)) a2) ^ 2 + (deriv (fun a3 ↦ (a3 - a1) / (a2 - a1)) a3) ^ 2 = (2 * ra ^ 2 - 2 * ra + 2) / (a2 - a1) ^ 2 := by
  subst era
  have hder1 : HasDerivAt (fun a1 ↦ (a3 - a1) / (a2 - a1)) _ a1 :=
    ((hasDerivAt_id' _).const_sub a3).fun_div ((hasDerivAt_id' _).const_sub a2) hne
  have hder2 : HasDerivAt (fun a2 ↦ (a3 - a1) / (a2 - a1)) _ a2 :=
    (hasDerivAt_const _ (a3 - a1)).fun_div ((hasDerivAt_id' _).sub_const a1) hne
  have hder3 : HasDerivAt (fun a3 ↦ (a3 - a1) / (a2 - a1)) _ a3 :=
    ((hasDerivAt_id' _).sub_const a1).div_const (a2 - a1)
  rw [hder1.deriv, hder2.deriv, hder3.deriv]
  field_simp
  ring

end TheKineticIsotopeExponentForH
